import Mathlib

/-!
# Coherent-potential approximation for a one-band alloy

In a model ZnSe₁₋ₓTeₓ alloy with one orbital per anion site, each site independently carries Te with probability x or Se with probability 1 − x. The hopping is the same for all pairs of species. The site energy of Te minus that of Se is d. Measured from the mean site energy, the site energies are v_A = (1 − x)d for Te and v_B = −xd for Se. An effective medium with self-energy s, also measured from the mean site energy, and site Green function g is fixed by requiring that the single-site t-matrix vanish on average.

For a semi-elliptic band of half-width w and electron energy E, measured from the same mean, the scaled quantities are u = wg/4, a = (E − v_A)/w and b = (E − v_B)/w.
-/

open Real

namespace CoherentPotentialApproximationForAOne

/-- The average of the Te and Se t-matrices, multiplied by both of their denominators, equals −s − (v_A − s)(v_B − s)g. -/
theorem mean_t_matrix_cleared_of_denominators (x d g s : ℝ) (hx : 0 < x) (hd : 0 < d) (hg : 0 < g) (hs : 0 < s) :
    x * ((1 - x) * d - s) * (1 - ((-x) * d - s) * g) + (1 - x) * ((-x) * d - s) * (1 - ((1 - x) * d - s) * g) = (-s) - ((1 - x) * d - s) * ((-x) * d - s) * g := by
  ring

/-- For the branch points (1 − 2x) ± 2i√(x(1 − x)) of the self-energy in the variable dg, the squares of the real and imaginary parts add up to 1. -/
theorem branch_point_squared_modulus_eq_one (x : ℝ) (hx : 0 < x) :
    (1 - 2 * x) ^ 2 + 4 * x * (1 - x) = 1 := by
  ring

/-- The mean square of the site energy, measured from its average, is x(1 − x)d². -/
theorem site_energy_variance (x d : ℝ) (hx : 0 < x) (hd : 0 < d) :
    x * ((1 - x) * d) ^ 2 + (1 - x) * (x * d) ^ 2 = x * (1 - x) * d ^ 2 := by
  ring

/-- The difference between the two sides of the self-consistency condition 4u = x/(a − u) + (1 − x)/(b − u), multiplied by (a − u)(b − u)/4, is a cubic polynomial in the scaled Green function u. -/
theorem semielliptic_band_condition_as_cubic (x u a b : ℝ) (hx : 0 < x) (hu : 0 < u) (ha : 0 < a) (hb : 0 < b) (hne : a - u ≠ 0)
    (hne1 : b - u ≠ 0) :
    (4 * u - x / (a - u) - (1 - x) / (b - u)) * (a - u) * (b - u) / 4 = u ^ 3 - (a + b) * u ^ 2 + (a * b + 1 / 4) * u - (x * b + (1 - x) * a) / 4 := by
  field_simp
  ring

end CoherentPotentialApproximationForAOne
